import Mathlib

/-!
# Thickness loss of a shrinking resist film on a rigid wafer

A resist film bonded to a rigid wafer loses solvent at constant temperature and keeps its area. It is first fluid, with its stress relaxing to zero, and then isotropic and linearly elastic with Poisson's ratio nu. The number a is the fraction of the initial volume lost in the fluid stage. The number b is the small fraction of its volume at the onset of elasticity that the film would lose in the elastic stage if it were free. The total free volume loss, relative to the initial volume, is then 1 − (1 − a)(1 − b). With a stress-free top surface and small strains, an elastic film on the wafer has a relative thickness loss of (1 + nu)/(3(1 − nu)) times its free volume loss.
-/

open Real

namespace ThicknessLossOfAShrinkingResist

/-- For a bonded film that is elastic throughout, the share of the free volume loss that does not appear as thickness loss is 2(1 − 2ν)/(3(1 − ν)). -/
theorem elastic_volume_loss_share_not_in_thickness (nu : ℝ) (hnu : 0 < nu) (hne : 3 * (1 - nu) ≠ 0) :
    1 - (1 + nu) / (3 * (1 - nu)) = 2 * (1 - 2 * nu) / (3 * (1 - nu)) := by
  grind

/-- The relative thickness loss of the two-stage film exceeds the value obtained by treating the total free volume loss as elastic shrinkage by 2(1 − 2ν)/(3(1 − ν)) times the volume fraction lost in the fluid stage. -/
theorem two_stage_sub_all_elastic_thickness_loss (nu a b : ℝ) (hnu : 0 < nu) (ha : 0 < a) (hb : 0 < b) (hne : 3 * (1 - nu) ≠ 0) :
    1 - (1 - a) * (1 - b * (1 + nu) / (3 * (1 - nu))) - (1 + nu) / (3 * (1 - nu)) * (1 - (1 - a) * (1 - b)) = 2 * (1 - 2 * nu) / (3 * (1 - nu)) * a := by
  grind

end ThicknessLossOfAShrinkingResist
